import Mathlib

/-!
# Pitch walk and feed-forward correction in spacer patterning

Mandrels on a wafer have their centres at a fixed period P and share the width m0 + x, where m0 is the nominal width and x the error. Spacers of thickness P/2 − m0 + d, with thickness error d, stand on both sidewalls of each mandrel and become the lines once the mandrels are removed. Pitch walk is the distance between neighbouring line centres across a removed mandrel minus the distance across the gap between neighbouring mandrels.

A microscope gives the reading y, the measured mandrel width minus m0, which equals x plus noise. The mandrel error and the noise are independent and Gaussian with mean zero and positive variances Vm and Vn. A linear correction with gain k requests the change −k·y in spacer thickness.
-/

open Real

namespace PitchWalkAndFeedForwardCorrection

/-- The pitch walk equals twice the sum of the mandrel width error x and the spacer thickness error d. -/
theorem pitch_walk_eq_twice_sum_of_errors (x d P m0 : ℝ) :
    m0 + x + P / 2 - m0 + d - (P - (m0 + x + P / 2 - m0 + d)) = 2 * (x + d) := by
  ring

/-- The variance of x − k·y, written as (1 − k)²·Vm + k²·Vn, equals (Vm + Vn) times the square of k − Vm/(Vm + Vn), plus the term Vm·Vn/(Vm + Vn), which does not contain k. -/
theorem variance_after_correction_complete_square (k Vm Vn : ℝ) (hVm : 0 < Vm) (hVn : 0 < Vn) :
    (1 - k) ^ 2 * Vm + k ^ 2 * Vn = (Vm + Vn) * (k - Vm / (Vm + Vn)) ^ 2 + Vm * Vn / (Vm + Vn) := by
  field_simp
  ring

/-- The sum x²/Vm + (y − x)²/Vn, which is −2 times the exponent in the product of the Gaussian densities of the mandrel error and the noise, is split into two terms. One is the square of x − Vm·y/(Vm + Vn) divided by Vm·Vn/(Vm + Vn), and the other is y²/(Vm + Vn), which does not contain x. -/
theorem gaussian_exponent_complete_square (x y Vm Vn : ℝ) (hVm : 0 < Vm) (hVn : 0 < Vn) :
    x ^ 2 / Vm + (y - x) ^ 2 / Vn = (x - Vm * y / (Vm + Vn)) ^ 2 * (Vm + Vn) / (Vm * Vn) + y ^ 2 / (Vm + Vn) := by
  field_simp
  ring

end PitchWalkAndFeedForwardCorrection
